import Mathlib

/-!
# Departure from Matthiessen's rule in a metal with two relaxation times

A cubic metal with constant speed on its Fermi surface has a relaxation time τ that varies over that surface. Added elastic, isotropic scattering of rate x changes τ to the combined time u = τ/(1 + xτ). In a weak electric field the resistivity is 1/(e²D⟨u⟩), where ⟨…⟩ is the Fermi-surface average, e the elementary charge and D the Drude weight, independent of x. Matthiessen's rule predicts a rise of x/(e²D).

In the theorems τ takes two positive values, t1 and t2, with positive weights (surface areas) w1 and w2 and total weight Ws = w1 + w2. The corresponding combined times are u1 and u2. The weighted averages are A0 = ⟨τ⟩, A2 = ⟨τ²⟩, Ag = ⟨u⟩ and Agg = ⟨τu⟩. The symbol r is the ratio t1/t2.
-/

open Real

namespace DepartureFromMatthiessenSRuleIn

/-- For two relaxation times and an added rate x > 0, the rise in resistivity times e²D, which is 1/⟨u⟩ − 1/⟨τ⟩, equals x⟨τu⟩/(⟨τ⟩⟨u⟩). -/
theorem resistivity_rise_at_finite_added_rate (x t1 t2 w1 w2 Ws A0 u1 u2 Ag Agg : ℝ) (hx : 0 < x) (ht1 : 0 < t1) (ht2 : 0 < t2)
    (hw1 : 0 < w1) (hw2 : 0 < w2) (eWs : Ws = w1 + w2) (eA0 : A0 = (w1 * t1 + w2 * t2) / Ws)
    (eu1 : u1 = t1 / (1 + x * t1)) (eu2 : u2 = t2 / (1 + x * t2))
    (eAg : Ag = (w1 * u1 + w2 * u2) / Ws) (eAgg : Agg = (w1 * t1 * u1 + w2 * t2 * u2) / Ws) :
    1 / Ag - 1 / A0 = x * Agg / (A0 * Ag) := by
  subst eAgg eAg eu2 eu1 eA0 eWs
  field_simp
  ring

/-- For two relaxation times, the derivative of 1/⟨u⟩ (the resistivity times e²D) with respect to the added rate x, taken at x = 0, equals ⟨τ²⟩/⟨τ⟩². -/
theorem initial_resistivity_slope_eq_mean_square_over_squared_mean (t1 t2 w1 w2 Ws A0 A2 : ℝ) (ht1 : 0 < t1) (ht2 : 0 < t2) (hw1 : 0 < w1) (hw2 : 0 < w2)
    (hne : (w1 * (t1 / (1 + 0 * t1)) + w2 * (t2 / (1 + 0 * t2))) / (w1 + w2) ≠ 0)
    (hne1 : 1 + 0 * t1 ≠ 0) (hne2 : 1 + 0 * t2 ≠ 0) (eWs : Ws = w1 + w2)
    (eA0 : A0 = (w1 * t1 + w2 * t2) / Ws) (eA2 : A2 = (w1 * t1 ^ 2 + w2 * t2 ^ 2) / Ws) :
    deriv (fun x ↦ 1 / ((w1 * (t1 / (1 + x * t1)) + w2 * (t2 / (1 + x * t2))) / (w1 + w2))) 0 = A2 / A0 ^ 2 := by
  subst eA2 eA0 eWs
  have hder : HasDerivAt (fun x ↦ 1 / ((w1 * (t1 / (1 + x * t1)) + w2 * (t2 / (1 + x * t2))) / (w1 + w2))) _ 0 :=
    (hasDerivAt_const _ 1).fun_div (((((hasDerivAt_const _ t1).fun_div (((hasDerivAt_id' _).mul_const t1).const_add 1) (by positivity)).const_mul w1).fun_add (((hasDerivAt_const _ t2).fun_div (((hasDerivAt_id' _).mul_const t2).const_add 1) (by positivity)).const_mul w2)).div_const (w1 + w2)) (by positivity)
  rw [hder.deriv]
  ring

/-- For two relaxation times and x > 0, the covariance ⟨τu⟩ − ⟨τ⟩⟨u⟩ of the background and combined times equals w1·w2·(t1 − t2)(u1 − u2)/Ws². -/
theorem covariance_of_background_and_combined_times (x t1 t2 w1 w2 Ws A0 u1 u2 Ag Agg : ℝ) (hx : 0 < x) (ht1 : 0 < t1) (ht2 : 0 < t2)
    (hw1 : 0 < w1) (hw2 : 0 < w2) (eWs : Ws = w1 + w2) (eA0 : A0 = (w1 * t1 + w2 * t2) / Ws)
    (eu1 : u1 = t1 / (1 + x * t1)) (eu2 : u2 = t2 / (1 + x * t2))
    (eAg : Ag = (w1 * u1 + w2 * u2) / Ws) (eAgg : Agg = (w1 * t1 * u1 + w2 * t2 * u2) / Ws) :
    Agg - A0 * Ag = w1 * w2 * (t1 - t2) * (u1 - u2) / Ws ^ 2 := by
  subst eAgg eAg eu2 eu1 eA0 eWs
  field_simp
  ring

/-- For two relaxation times and x > 0, the difference ⟨τ²⟩⟨u⟩ − ⟨τu⟩⟨τ⟩ equals x·w1·w2·(t1 − t2)²·u1·u2/Ws². -/
theorem moment_difference_in_terms_of_squared_time_difference (x t1 t2 w1 w2 Ws A0 A2 u1 u2 Ag Agg : ℝ) (hx : 0 < x) (ht1 : 0 < t1) (ht2 : 0 < t2)
    (hw1 : 0 < w1) (hw2 : 0 < w2) (eWs : Ws = w1 + w2) (eA0 : A0 = (w1 * t1 + w2 * t2) / Ws)
    (eA2 : A2 = (w1 * t1 ^ 2 + w2 * t2 ^ 2) / Ws) (eu1 : u1 = t1 / (1 + x * t1))
    (eu2 : u2 = t2 / (1 + x * t2)) (eAg : Ag = (w1 * u1 + w2 * u2) / Ws)
    (eAgg : Agg = (w1 * t1 * u1 + w2 * t2 * u2) / Ws) :
    A2 * Ag - Agg * A0 = x * w1 * w2 * (t1 - t2) ^ 2 * u1 * u2 / Ws ^ 2 := by
  subst eAgg eAg eu2 eu1 eA2 eA0 eWs
  field_simp
  ring

/-- For relaxation times r > 0 and 1 (in units of t2) with weights 1 and r respectively, the initial slope factor ⟨τ²⟩/⟨τ⟩² equals (1 + r)²/(4r). -/
theorem slope_factor_for_weights_inverse_to_times (r : ℝ) (hr : 0 < r) :
    (r ^ 2 + r) / (1 + r) / ((r + r) / (1 + r)) ^ 2 = (1 + r) ^ 2 / (4 * r) := by
  field_simp
  ring

end DepartureFromMatthiessenSRuleIn
